import Mathlib

/-!
# Autocatalytic decomposition of bismuthine in a closed vessel

A closed vessel initially holds pure bismuthine gas, which decomposes by BiH₃(g) → Bi(s) + 3/2 H₂(g). The remaining hydride and all the hydrogen stay in the gas. The deposited bismuth speeds up the decomposition, with a catalytic activity proportional to its amount. The decomposed fraction of the initial hydride is called u, or X where it is given as a function of the time tau. It starts at zero, and its rate of change is modelled as (a + b·X)·(1 − X). Here a is the rate constant without deposited bismuth, and b is the coefficient of the decomposed fraction in the catalytic term, equal to the catalytic rate constant per amount of bismuth times the initial amount of hydride. Both are positive constants.
-/

open Real

namespace AutocatalyticDecompositionOfBismuthineInA

/-- Per mole of initial bismuthine, the remaining hydride 1 − u and the hydrogen 3u/2 add up to 1 + u/2 moles of gas. -/
theorem total_gas_per_initial_hydride (u : ℝ) (hu : 0 < u) :
    1 - u + 3 * u / 2 = 1 + u / 2 := by
  ring

/-- The reciprocal of the decomposition rate at the decomposed fraction u splits into partial fractions with the denominators a + b·u and 1 − u. -/
theorem reciprocal_rate_partial_fractions (a b u : ℝ) (ha : 0 < a) (hb : 0 < b) (hu : 0 < u) (hne : (a + b * u) * (1 - u) ≠ 0)
    (hne1 : 1 - u ≠ 0) :
    1 / ((a + b * u) * (1 - u)) = (b / (a + b * u) + 1 / (1 - u)) / (a + b) := by
  field_simp
  ring

/-- The decomposed fraction X = a·(exp((a + b)·tau) − 1)/(b + a·exp((a + b)·tau)) satisfies the autocatalytic rate law dX/dtau = (a + b·X)·(1 − X) at every time tau > 0. -/
theorem decomposed_fraction_satisfies_rate_law (a b tau X : ℝ) (ha : 0 < a) (hb : 0 < b) (htau : 0 < tau)
    (eX : X = a * (exp ((a + b) * tau) - 1) / (b + a * exp ((a + b) * tau))) :
    deriv (fun tau ↦ a * (exp ((a + b) * tau) - 1) / (b + a * exp ((a + b) * tau))) tau = (a + b * X) * (1 - X) := by
  subst eX
  have hder : HasDerivAt (fun tau ↦ a * (exp ((a + b) * tau) - 1) / (b + a * exp ((a + b) * tau))) _ tau :=
    ((((hasDerivAt_id' _).const_mul (a + b)).exp.sub_const 1).const_mul a).fun_div ((((hasDerivAt_id' _).const_mul (a + b)).exp.const_mul a).const_add b) (by positivity)
  rw [hder.deriv]
  field_simp
  ring

/-- The closed expression for the decomposed fraction is zero at time zero. -/
theorem decomposed_fraction_zero_at_start (a b : ℝ) (ha : 0 < a) (hb : 0 < b) :
    a * (exp ((a + b) * 0) - 1) / (b + a * exp ((a + b) * 0)) = 0 := by
  norm_num

/-- The mole fraction of hydrogen in the gas, 3u/2 divided by 1 + u/2, equals 3u/(2 + u). -/
theorem hydrogen_mole_fraction_of_gas (u : ℝ) (hu : 0 < u) :
    3 * u / 2 / (1 + u / 2) = 3 * u / (2 + u) := by
  field_simp

end AutocatalyticDecompositionOfBismuthineInA
